import Mathlib

/-!
# Early-time expansion coefficients for a deflagration in a closed sphere

An ideal gas with constant heat-capacity ratio γ is ignited at the centre of a rigid adiabatic sphere of radius R. A thin spherical flame advances at constant burning speed Sᵤ, and the pressure P is uniform. With burned mass fraction x, p = P/P₀ = 1 + es·x, where P₀ is the initial pressure and es = Pmax/P₀ − 1. Further, ks = 1/γ, and Es = 1 + ks·es is the initial expansion ratio.

With y = (flame radius)/R and τ = Sᵤt/R, the model gives y³ = 1 − (1 − x)p^(−ks), the burning-rate equation dx/dτ = 3p^ks·y², and the front speed dy/dτ = 1 + ks(1 + es − p)/p. The last term is the gas velocity just ahead of the flame, in units of Sᵤ. The coefficients Ds and Cs appear in the early-time expansions y³ = Es·x − Ds·x² + … and x = Es²τ³(1 + Cs·τ³ + …).
-/

open Real

namespace EarlyTimeExpansionCoefficientsForA

/-- The dimensionless gas velocity just ahead of the flame, ks(1 + es − p)/p with p = 1 + es·x, has derivative −ks·es·(1 + es) with respect to the burned fraction x at x = 0. -/
theorem gas_velocity_ahead_of_flame_initial_slope (es ks : ℝ) (hes : 0 < es) (hks : 0 < ks) (hne : 1 + es * 0 ≠ 0) :
    deriv (fun x ↦ ks * (1 + es - (1 + es * x)) / (1 + es * x)) 0 = (-ks) * es * (1 + es) := by
  have hder : HasDerivAt (fun x ↦ ks * (1 + es - (1 + es * x)) / (1 + es * x)) _ 0 :=
    (((((hasDerivAt_id' _).const_mul es).const_add 1).const_sub (1 + es)).const_mul ks).fun_div (((hasDerivAt_id' _).const_mul es).const_add 1) (by positivity)
  rw [hder.deriv]
  ring

/-- The coefficients Cs = ks·es·Es·(1 + (2ks − 1)es)/4 and Ds = ks·es·(1 + (1 + ks)es/2), with Es = 1 + ks·es, satisfy 2Cs = ks·es·Es² + 2(Cs − Ds·Es)/3. This is the algebraic relation that matches the corrections of relative order τ³ on the two sides of the burning-rate equation. -/
theorem early_time_coefficients_satisfy_matching_relation (es ks Es Cs Ds : ℝ) (hes : 0 < es) (hks : 0 < ks) (eEs : Es = 1 + ks * es)
    (eCs : Cs = ks * es * Es * (1 + (2 * ks - 1) * es) / 4)
    (eDs : Ds = ks * es * (1 + (1 + ks) * es / 2)) :
    2 * Cs = ks * es * Es ^ 2 + 2 * (Cs - Ds * Es) / 3 := by
  subst eDs eCs eEs
  ring

end EarlyTimeExpansionCoefficientsForA
